import Mathlib

/-!
# Mean random wire length in a stack of chip tiers

N gates, each filling one square pitch, are spread over m equal square tiers; m is treated as continuous. A wire joins two independently and uniformly drawn ends by the shortest route with segments parallel to the tier edges or vertical. Vertical connections take no area. Crossing from one tier to the next costs h gate pitches of wire.

With ends spread uniformly over the tier area, the mean wire length in gate pitches is (2/3)√(N/m) + (h/3)(m − 1/m). It is stationary in m when h = √(N m)/(m² + 1).

With gates on an n × n grid in each tier, n = √(N/m), the mean is (2/3)(n − 1/n) + (h/3)(m − 1/m). It is stationary in m when h = √m (N + m)/(√N (m² + 1)).
-/

open Real

namespace MeanRandomWireLengthInA

/-- In the uniform-area model, the crossing cost h at which the mean wire length is stationary at m tiers has the logarithmic slope 1/2 − 2m²/(m² + 1) with respect to m. -/
theorem log_slope_of_stationary_cost_uniform_area (N m : ℝ) (hN : 0 < N) (hm : 0 < m) :
    m * deriv (fun m ↦ log (√(N * m) / (m ^ 2 + 1))) m = 1 / 2 - 2 * m ^ 2 / (m ^ 2 + 1) := by
  have hder : HasDerivAt (fun m ↦ log (√(N * m) / (m ^ 2 + 1))) _ m :=
    ((((hasDerivAt_id' _).const_mul N).sqrt (by positivity)).fun_div (((hasDerivAt_id' _).fun_pow 2).add_const 1) (by positivity)).log (by positivity)
  rw [hder.deriv]
  field_simp
  rw [Real.sq_sqrt (by positivity)]
  ring

/-- In the uniform-area model, two tiers have the same mean wire length as one tier when the crossing cost is h = (4/3)(1 − 1/√2)√N. -/
theorem two_tiers_equal_one_tier_at_threshold_cost (N : ℝ) (hN : 0 < N) :
    2 * √(N / 2) / 3 + 4 * (1 - 1 / √2) * √N / 3 * (2 - 1 / 2) / 3 = 2 * √N / 3 := by
  simp
  ring

/-- On the gate grid, the crossing cost h at which the mean wire length is stationary at m tiers has the logarithmic slope 1/2 + m/(N + m) − 2m²/(m² + 1) with respect to m. -/
theorem log_slope_of_stationary_cost_gate_grid (N m : ℝ) (hN : 0 < N) (hm : 0 < m) :
    m * deriv (fun m ↦ log (√m * (N + m) / (√N * (m ^ 2 + 1)))) m = 1 / 2 + m / (N + m) - 2 * m ^ 2 / (m ^ 2 + 1) := by
  have hder : HasDerivAt (fun m ↦ log (√m * (N + m) / (√N * (m ^ 2 + 1)))) _ m :=
    ((((hasDerivAt_id' _).sqrt (by positivity)).fun_mul ((hasDerivAt_id' _).const_add N)).fun_div ((((hasDerivAt_id' _).fun_pow 2).add_const 1).const_mul (√N)) (by positivity)).log (by positivity)
  rw [hder.deriv]
  field_simp
  rw [Real.sq_sqrt (by positivity)]
  ring

/-- On the gate grid, the expression for the stationary crossing cost takes the value 2N/(N² + 1) at m = N, where each tier holds one gate. -/
theorem grid_stationary_cost_at_one_gate_per_tier (N : ℝ) (hN : 0 < N) :
    √N * (N + N) / (√N * (N ^ 2 + 1)) = 2 * N / (N ^ 2 + 1) := by
  field_simp
  ring

/-- On the gate grid, the expression for the stationary crossing cost takes the value (N + 1)/(2√N) at m = 1, a single tier. -/
theorem grid_stationary_cost_at_single_tier (N : ℝ) (hN : 0 < N) :
    √1 * (N + 1) / (√N * (1 ^ 2 + 1)) = (N + 1) / (2 * √N) := by
  ring

end MeanRandomWireLengthInA
